import Mathlib

/-!
# Two spinless fermions on a Cu₃ triangle: energy levels with a potential on one site

Cu₃ is modelled as a triangle with one orthonormal s orbital per atom and two noninteracting electrons of equal spin. The one-electron hopping matrix element between any two sites is −ts, with ts > 0. Site 1 has on-site potential w1; the other two sites have potential zero.

In the basis labelled by the empty site, the state (0, 1, −1)/√2 is an eigenvector with energy E_A = w1 − ts. The remaining 2×2 block has diagonal entries 0 and w1 + ts and off-diagonal entries √2·ts. Its two eigenvalues are separated by Bs = √((w1 + ts)² + 8·ts²), and the lower one is Ems = (w1 + ts − Bs)/2. These energy expressions are taken as given. By the Hellmann–Feynman theorem, the derivative of Ems with respect to w1 is the occupation of site 1 in that state.
-/

open Real

namespace TwoSpinlessFermionsOnACu

/-- Twice the difference between the lower block energy Ems and the energy E_A = w1 − ts equals 3·ts − w1 − Bs. -/
theorem twice_level_difference_eq (ts w1 Bs Ems : ℝ) (hts : 0 < ts) (eBs : Bs = √((w1 + ts) ^ 2 + 8 * ts ^ 2))
    (eEms : Ems = (w1 + ts - Bs) / 2) :
    2 * (Ems - (w1 - ts)) = 3 * ts - w1 - Bs := by
  subst eEms eBs
  ring

/-- The squares of 3·ts − w1 and of the block splitting Bs, the two terms compared in the level difference, satisfy (3·ts − w1)² − Bs² = −8·ts·w1. -/
theorem level_comparison_difference_of_squares (ts w1 Bs : ℝ) (hts : 0 < ts) (eBs : Bs = √((w1 + ts) ^ 2 + 8 * ts ^ 2)) :
    (3 * ts - w1) ^ 2 - Bs ^ 2 = (-8) * ts * w1 := by
  subst eBs
  rw [Real.sq_sqrt (by positivity)]
  ring

/-- At fixed hopping ts, the derivative of the lower block energy with respect to the site potential w1 is (1 − (w1 + ts)/Bs)/2. -/
theorem deriv_lower_block_energy_wrt_site_potential (ts w1 Bs : ℝ) (hts : 0 < ts) (hne : Bs ≠ 0) (eBs : Bs = √((w1 + ts) ^ 2 + 8 * ts ^ 2)) :
    deriv (fun w1 ↦ (w1 + ts - √((w1 + ts) ^ 2 + 8 * ts ^ 2)) / 2) w1 = (1 - (w1 + ts) / Bs) / 2 := by
  subst eBs
  have hder : HasDerivAt (fun w1 ↦ (w1 + ts - √((w1 + ts) ^ 2 + 8 * ts ^ 2)) / 2) _ w1 :=
    (((hasDerivAt_id' _).add_const ts).fun_sub (((((hasDerivAt_id' _).add_const ts).fun_pow 2).add_const (8 * ts ^ 2)).sqrt (by positivity))).div_const 2
  rw [hder.deriv]
  ring

end TwoSpinlessFermionsOnACu
